import Mathlib

/-!
# Steady-state copper dishing on a Winkler pad

A rigid wafer with flat copper regions (area fraction D) and flat dielectric regions is polished at area-averaged pressure P. The pad touches both and consists of independent springs of stiffness k (pressure per length). The dishing d is the depth of the copper below the dielectric. Spring law and load balance give the pressures P−(1−D)·k·d on copper and P+D·k·d on dielectric. By Preston's law, copper and dielectric recede at Km and Kd times their respective pressures, and S = Km/Kd.

The dishing thus changes at the rate A1−B1·d, where A1 = (Km−Kd)·P and B1 = k·((1−D)·Km+D·Kd). For initial dishing d0, the dishing at time t is dsol = A1/B1+(d0−A1/B1)·exp(−B1·t). The steady dishing is dform = (P/k)·(S−1)/(D+(1−D)·S). The theorems take P, k, Km, Kd, S and D positive and the denominators B1 and D+(1−D)·S nonzero.
-/

open Real

namespace SteadyStateCopperDishingOnA

/-- For t > 0 and d0 > 0, the time derivative of the exponential dishing dsol equals the copper recession rate Km·(P−(1−D)·k·dsol) minus the dielectric recession rate Kd·(P+D·k·dsol). -/
theorem exponential_dishing_satisfies_rate_equation (P k Km Kd t d0 D A1 B1 dsol : ℝ) (hP : 0 < P) (hk : 0 < k) (hKm : 0 < Km) (hKd : 0 < Kd)
    (ht : 0 < t) (hd0 : 0 < d0) (hD : 0 < D) (hne : B1 ≠ 0)
    (hne1 : k * ((1 - D) * Km + D * Kd) ≠ 0) (eA1 : A1 = (Km - Kd) * P)
    (eB1 : B1 = k * ((1 - D) * Km + D * Kd))
    (edsol : dsol = A1 / B1 + (d0 - A1 / B1) * exp ((-B1) * t)) :
    deriv (fun t ↦ (Km - Kd) * P / (k * ((1 - D) * Km + D * Kd)) + (d0 - (Km - Kd) * P / (k * ((1 - D) * Km + D * Kd))) * exp ((-(k * ((1 - D) * Km + D * Kd))) * t)) t = Km * (P - (1 - D) * k * dsol) - Kd * (P + D * k * dsol) := by
  subst edsol eB1 eA1
  have hder : HasDerivAt (fun t ↦ (Km - Kd) * P / (k * ((1 - D) * Km + D * Kd)) + (d0 - (Km - Kd) * P / (k * ((1 - D) * Km + D * Kd))) * exp ((-(k * ((1 - D) * Km + D * Kd))) * t)) _ t :=
    (((hasDerivAt_id' _).const_mul (-(k * ((1 - D) * Km + D * Kd)))).exp.const_mul (d0 - (Km - Kd) * P / (k * ((1 - D) * Km + D * Kd)))).const_add ((Km - Kd) * P / (k * ((1 - D) * Km + D * Kd)))
  rw [hder.deriv]
  grind

/-- At t = 0 the exponential expression for the dishing equals the initial dishing d0, here taken positive. -/
theorem exponential_dishing_starts_at_initial_value (P k Km Kd d0 D : ℝ) (hP : 0 < P) (hk : 0 < k) (hKm : 0 < Km) (hKd : 0 < Kd)
    (hd0 : 0 < d0) (hD : 0 < D) (hne : k * ((1 - D) * Km + D * Kd) ≠ 0) :
    (Km - Kd) * P / (k * ((1 - D) * Km + D * Kd)) + (d0 - (Km - Kd) * P / (k * ((1 - D) * Km + D * Kd))) * exp ((-(k * ((1 - D) * Km + D * Kd))) * 0) = d0 := by
  norm_num

/-- The steady value A1/B1 equals (P/k)·(S−1)/(D+(1−D)·S), with S = Km/Kd. -/
theorem steady_dishing_in_terms_of_removal_ratio (P k Km Kd D A1 B1 : ℝ) (hP : 0 < P) (hk : 0 < k) (hKm : 0 < Km) (hKd : 0 < Kd)
    (hD : 0 < D) (hne : B1 ≠ 0) (hne1 : D + (1 - D) * Km / Kd ≠ 0) (eA1 : A1 = (Km - Kd) * P)
    (eB1 : B1 = k * ((1 - D) * Km + D * Kd)) :
    A1 / B1 = P / k * (Km / Kd - 1) / (D + (1 - D) * Km / Kd) := by
  subst eB1 eA1
  field_simp
  ring

/-- At the steady dishing, the pressure on the copper equals P/(D+(1−D)·S). -/
theorem copper_pressure_at_steady_dishing (P k S D dform : ℝ) (hP : 0 < P) (hk : 0 < k) (hS : 0 < S) (hD : 0 < D)
    (hne : D + (1 - D) * S ≠ 0) (edform : dform = P / k * (S - 1) / (D + (1 - D) * S)) :
    P - (1 - D) * k * dform = P / (D + (1 - D) * S) := by
  subst edform
  field_simp
  ring

/-- At the steady dishing, the pressure on the dielectric equals S·P/(D+(1−D)·S). -/
theorem dielectric_pressure_at_steady_dishing (P k S D dform : ℝ) (hP : 0 < P) (hk : 0 < k) (hS : 0 < S) (hD : 0 < D)
    (hne : D + (1 - D) * S ≠ 0) (edform : dform = P / k * (S - 1) / (D + (1 - D) * S)) :
    P + D * k * dform = S * P / (D + (1 - D) * S) := by
  subst edform
  grind

/-- The relative shortfall of the steady dishing from the depth P/(k·(1−D)), written as 1−dform·k·(1−D)/P, equals 1/(D+(1−D)·S). -/
theorem relative_shortfall_of_steady_dishing (P k S D dform : ℝ) (hP : 0 < P) (hk : 0 < k) (hS : 0 < S) (hD : 0 < D)
    (hne : D + (1 - D) * S ≠ 0) (edform : dform = P / k * (S - 1) / (D + (1 - D) * S)) :
    1 - dform * k * (1 - D) / P = 1 / (D + (1 - D) * S) := by
  subst edform
  grind

/-- At fixed P, k and S, the derivative of the steady dishing with respect to the copper fraction D is (P/k)·(S−1)²/(D+(1−D)·S)². -/
theorem steady_dishing_derivative_in_copper_fraction (P k S D : ℝ) (hP : 0 < P) (hk : 0 < k) (hS : 0 < S) (hD : 0 < D)
    (hne : D + (1 - D) * S ≠ 0) (hne1 : (D + (1 - D) * S) ^ 2 ≠ 0) :
    deriv (fun D ↦ P / k * (S - 1) / (D + (1 - D) * S)) D = P / k * (S - 1) ^ 2 / (D + (1 - D) * S) ^ 2 := by
  have hder : HasDerivAt (fun D ↦ P / k * (S - 1) / (D + (1 - D) * S)) _ D :=
    (hasDerivAt_const _ (P / k * (S - 1))).fun_div ((hasDerivAt_id' _).fun_add (((hasDerivAt_id' _).const_sub 1).mul_const S)) hne
  rw [hder.deriv]
  ring

end SteadyStateCopperDishingOnA
